import Mathlib

/-!
# Misfit dislocations and elastic energy in a strained SiGe film

A coherent Si₁₋ₓGeₓ film on silicon stores elastic energy, which misfit dislocations at the interface partly release. The film has thickness hq and coherent in-plane strain of magnitude fq. Its elastic energy per volume is Mq times the square of the in-plane strain. Nd is the total dislocation line length per interface area, and Lq is the line energy per length at thickness hq. bq is the in-plane component of the Burgers vector perpendicular to the dislocation line. The array is dilute, its lines do not interact, and it lowers the in-plane strain equally in all directions by Nd·bq/2.

For a film on Si(001), q11 and q12 are the cubic stiffnesses C₁₁ and C₁₂, and e1 is the equal in-plane strain. The strain along the film normal is taken as −2·q12·e1/q11.
-/

open Real

namespace MisfitDislocationsAndElasticEnergyIn

/-- The areal energy of the film with its dislocations, differentiated with respect to the line length per area and taken at zero line length, has the negative Mq·fq·bq·hq − Lq. This is the elastic energy released per length of the first dislocations minus their line energy per length. -/
theorem energy_release_by_first_misfit_dislocations (Mq hq fq bq Lq : ℝ) (hMq : 0 < Mq) (hhq : 0 < hq) (hfq : 0 < fq) (hbq : 0 < bq)
    (hLq : 0 < Lq) :
    -deriv (fun Nd ↦ Mq * hq * (fq - Nd * bq / 2) ^ 2 + Nd * Lq) 0 = Mq * fq * bq * hq - Lq := by
  have hder : HasDerivAt (fun Nd ↦ Mq * hq * (fq - Nd * bq / 2) ^ 2 + Nd * Lq) _ 0 :=
    ((((((hasDerivAt_id' _).mul_const bq).div_const 2).const_sub fq).fun_pow 2).const_mul (Mq * hq)).fun_add ((hasDerivAt_id' _).mul_const Lq)
  rw [hder.deriv]
  ring

/-- With the normal strain −2·q12·e1/q11, the elastic energy density of the (001) film equals (q11 + q12 − 2·q12²/q11)·e1². -/
theorem film_energy_density_on_001_substrate (e1 q11 q12 : ℝ) (hq11 : 0 < q11) (hq12 : 0 < q12) :
    q11 * (e1 ^ 2 + ((-2) * q12 * e1 / q11) ^ 2 / 2) + q12 * (e1 ^ 2 + 2 * e1 * ((-2) * q12 * e1 / q11)) = (q11 + q12 - 2 * q12 ^ 2 / q11) * e1 ^ 2 := by
  field_simp
  ring

end MisfitDislocationsAndElasticEnergyIn
